import Mathlib

/-!
# Low orders of the connected determinant recursion for the Hubbard model

In the Hubbard model with on-site interaction U, the order-n term of the spin-up occupation at point 0 is (−U)ⁿ/n! times the connected-diagram sum c(V), summed and integrated over the sites and imaginary times of n vertices V. Let D(S) be the determinant of the free propagators gᵢⱼ = ⟨T ψ†(xⱼ)ψ(xᵢ)⟩₀ on the points S, with D(∅) = 1. The premise is the recursion c(V) = D(V∪{0})D(V) − Σ c(S)D(V∖S)², summed over proper subsets S of V.

For one vertex, g00, g01, g10, g11 are the propagators among points 0 and 1, and cA is c({1}).

At zero hopping, with all vertices on the site of point 0, D(S) = f for nonempty S. Here f = z/(1+z) is the free occupation per spin and z = exp(βμ) the fugacity (inverse temperature β, chemical potential μ); ca1 and ca2 are c for one and two vertices.
-/

open Real

namespace LowOrdersOfTheConnectedDeterminant

/-- For one vertex, the recursion's expression (g00·g11 − g01·g10)·g11 − g00·g11² reduces to the single term −g01·g10·g11. -/
theorem one_vertex_connected_sum (g00 g01 g10 g11 cA : ℝ) (ecA : cA = (g00 * g11 - g01 * g10) * g11 - g00 * g11 ^ 2) :
    cA = (-g01) * g10 * g11 := by
  subst ecA
  ring

/-- At zero hopping, with ca1 and ca2 given by the recursion, the two-vertex connected sum ca2 equals f²(1 − f)(1 − 2f²). -/
theorem two_vertex_connected_sum_at_zero_hopping (z f ca1 ca2 : ℝ) (hz : 0 < z) (ef : f = z / (1 + z)) (eca1 : ca1 = f ^ 2 - f * f ^ 2)
    (eca2 : ca2 = f ^ 2 - f * f ^ 2 - 2 * ca1 * f ^ 2) :
    ca2 = f ^ 2 * (1 - f) * (1 - 2 * f ^ 2) := by
  subst eca2 eca1 ef
  ring

end LowOrdersOfTheConnectedDeterminant
